import Mathlib

/-!
# Adatom profile and island nucleation on a terrace between absorbing steps

Atoms are deposited on a terrace between parallel steps that absorb adatoms and advance with velocity Fs·Ls. Lengths are in lattice spacings, densities per site. Ls is the terrace width, x the distance from the ascending step, u = x/Ls, Fs the deposition flux per site, and Ds the hop rate to one given neighbouring site (the diffusion coefficient). Adatoms, of density n, do not desorb. Stable dimers form at the rate s1·Ds·n², and immobile point islands, of density N, capture adatoms at the rate ss·Ds·n·N; s1 and ss are constant capture numbers.

Two results are taken as given. When step motion and both adatom losses are weak, the leading-order stationary profile is n₀ = Fs·x·(Ls − x)/(2·Ds). To first order, dimer formation and island capture reduce the number of nuclei by the fractions (11/252)·q and (17/168)·r, respectively, where q = s1·Fs·Ls⁴/Ds and r = s1·ss·Fs·Ls⁶/(120·Ds).
-/

open Real

namespace AdatomProfileAndIslandNucleationOn

/-- For the trial profiles n = Fs·Ls²/(2·Ds)·sin u and N = s1·Fs·Ls⁴/(120·Ds)·cos u, the sum of the drift and nucleation terms of the island balance, Fs·Ls·dN/dx + s1·Ds·n², divided by s1·Fs²·Ls⁴/(120·Ds), equals −sin u + 30·sin² u. -/
theorem scaled_island_balance_for_sine_cosine_trial_profiles (x Ls Fs Ds s1 : ℝ) (hx : 0 < x) (hLs : 0 < Ls) (hFs : 0 < Fs) (hDs : 0 < Ds)
    (hs1 : 0 < s1) :
    (Fs * Ls * deriv (fun x ↦ s1 * Fs * Ls ^ 4 / (120 * Ds) * cos (x / Ls)) x + s1 * Ds * (Fs * Ls ^ 2 / (2 * Ds) * sin (x / Ls)) ^ 2) / (s1 * Fs ^ 2 * Ls ^ 4 / (120 * Ds)) = (-sin (x / Ls)) + 30 * (sin (x / Ls)) ^ 2 := by
  have hder : HasDerivAt (fun x ↦ s1 * Fs * Ls ^ 4 / (120 * Ds) * cos (x / Ls)) _ x :=
    ((hasDerivAt_id' _).div_const Ls).cos.const_mul (s1 * Fs * Ls ^ 4 / (120 * Ds))
  rw [hder.deriv]
  field_simp
  ring

/-- At the centre of the terrace, x = Ls/2, the adatom density n₀ equals Fs·Ls²/(8·Ds). -/
theorem adatom_density_at_terrace_centre (Ls Fs Ds : ℝ) (hLs : 0 < Ls) (hFs : 0 < Fs) (hDs : 0 < Ds) :
    Fs * (Ls / 2) * (Ls - Ls / 2) / (2 * Ds) = Fs * Ls ^ 2 / (8 * Ds) := by
  ring

/-- The diffusion current into the ascending step, Ds·dn₀/dx at x = 0, equals Fs·Ls/2, half of the deposition onto the terrace per unit step length and time. -/
theorem diffusion_current_into_ascending_step (Ls Fs Ds : ℝ) (hLs : 0 < Ls) (hFs : 0 < Fs) (hDs : 0 < Ds) :
    Ds * deriv (fun x ↦ Fs * x * (Ls - x) / (2 * Ds)) 0 = Fs * Ls / 2 := by
  have hder : HasDerivAt (fun x ↦ Fs * x * (Ls - x) / (2 * Ds)) _ 0 :=
    (((hasDerivAt_id' _).const_mul Fs).fun_mul ((hasDerivAt_id' _).const_sub Ls)).div_const (2 * Ds)
  rw [hder.deriv]
  field_simp
  ring

/-- The diffusion current into the descending step, −Ds·dn₀/dx at x = Ls, equals Fs·Ls/2. -/
theorem diffusion_current_into_descending_step (Ls Fs Ds : ℝ) (hLs : 0 < Ls) (hFs : 0 < Fs) (hDs : 0 < Ds) :
    (-Ds) * deriv (fun x ↦ Fs * x * (Ls - x) / (2 * Ds)) Ls = Fs * Ls / 2 := by
  have hder : HasDerivAt (fun x ↦ Fs * x * (Ls - x) / (2 * Ds)) _ Ls :=
    (((hasDerivAt_id' _).const_mul Fs).fun_mul ((hasDerivAt_id' _).const_sub Ls)).div_const (2 * Ds)
  rw [hder.deriv]
  field_simp
  ring

/-- At the centre of the terrace, the nucleation rate per site s1·Ds·n₀² equals s1·Fs²·Ls⁴/(64·Ds). -/
theorem nucleation_rate_at_terrace_centre (Ls Fs Ds s1 : ℝ) (hLs : 0 < Ls) (hFs : 0 < Fs) (hDs : 0 < Ds) (hs1 : 0 < s1) :
    s1 * Ds * (Fs * (Ls / 2) * (Ls - Ls / 2) / (2 * Ds)) ^ 2 = s1 * Fs ^ 2 * Ls ^ 4 / (64 * Ds) := by
  field_simp
  ring

/-- The polynomial (u − 2u³ + u⁴)/12, the weight function for the corrections to the number of nuclei, equals φ₀·(1 + φ₀)/12, where φ₀ = u·(1 − u) is the profile n₀ in units of Fs·Ls²/(2·Ds). -/
theorem weight_polynomial_in_terms_of_scaled_adatom_profile (u : ℝ) (hu : 0 < u) :
    (u - 2 * u ^ 3 + u ^ 4) / 12 = u * (1 - u) * (1 + u * (1 - u)) / 12 := by
  ring

/-- The ratio of the island-capture correction (17/168)·r to the dimer-formation correction (11/252)·q equals 17·ss·Ls²/880. -/
theorem ratio_of_island_correction_to_dimer_correction (Ls Fs Ds s1 ss : ℝ) (hLs : 0 < Ls) (hFs : 0 < Fs) (hDs : 0 < Ds) (hs1 : 0 < s1)
    (hss : 0 < ss) :
    17 / 168 * (s1 * ss * Fs * Ls ^ 6 / (120 * Ds)) / (11 / 252 * s1 * Fs * Ls ^ 4 / Ds) = 17 * ss * Ls ^ 2 / 880 := by
  field_simp
  ring

end AdatomProfileAndIslandNucleationOn
